import Mathlib

/-!
# Algebraic identities for the locking range of an injected LC oscillator

A parallel tank with inductance Ls, capacitance Cs and resistance Rs is sustained by a hard limiter and receives a sinusoidal current of angular frequency ws. Its resonance frequency is ω₀ = 1/√(Ls·Cs) and its amplitude decay rate is γ = 1/(2·Rs·Cs). The injection ratio es, physically between 0 and 1, is the injected amplitude divided by the limiter current's fundamental amplitude.

For high quality factor and small detuning δ·γ = ws − ω₀, averaging gives the model

da/dτ = 1 − a + es·cos θ, dθ/dτ = −δ − (es/a)·sin θ,

where a is the voltage amplitude relative to its free-running value, θ the voltage's phase lead over the injection, and τ = γt. In this model, locked states exist for δ² ≤ es²/(1 − es²); for es > 1/√2, stable lock requires δ² < 4·es² − 1. Adler's equation results from setting a = 1.
-/

open Real

namespace AlgebraicIdentitiesForTheLockingRange

/-- The squared locking range es²/(1 − es²) minus 4·es² − 1, which is the squared range of stable lock for 1/√2 < es < 1, equals (2·es² − 1)²/(1 − es²). Both ranges are measured in units of γ. -/
theorem squared_locking_range_sub_squared_stable_range (es : ℝ) (hes : 0 < es) (hne : 1 - es ^ 2 ≠ 0) :
    es ^ 2 / (1 - es ^ 2) - (4 * es ^ 2 - 1) = (2 * es ^ 2 - 1) ^ 2 / (1 - es ^ 2) := by
  field_simp
  ring

/-- The ratio of susceptance to conductance of the parallel tank, Rs·(ws·Cs − 1/(ws·Ls)), equals (ws² − ω₀²)/(2γ·ws), with ω₀² = 1/(Ls·Cs) and γ = 1/(2·Rs·Cs). -/
theorem parallel_tank_susceptance_over_conductance (Ls Cs Rs ws : ℝ) (hLs : 0 < Ls) (hCs : 0 < Cs) (hRs : 0 < Rs) (hws : 0 < ws) :
    Rs * (ws * Cs - 1 / (ws * Ls)) = (ws ^ 2 - 1 / (Ls * Cs)) / (2 * ws / (2 * Rs * Cs)) := by
  field_simp

/-- The factor es·(1 − a)/a, which multiplies sin θ in the difference between Adler's phase rate and the model's, equals es²/(1 − es) at the amplitude a = 1 − es. -/
theorem adler_error_factor_at_amplitude_one_sub_injection_ratio (es : ℝ) (hes : 0 < es) (hne : 1 - es ≠ 0) :
    es * (1 - (1 - es)) / (1 - es) = es ^ 2 / (1 - es) := by
  ring

end AlgebraicIdentitiesForTheLockingRange
